import Mathlib

/-!
# Linear two-bias overlay estimator and its cubic error

Two stacked gratings of equal pitch P form an overlay target. Its signal is the asymmetry A, the intensity diffracted into order +1 minus that into order −1. Two pads have designed displacements +d and −d, and the overlay error v adds to both, so the upper grating is displaced from the lower one by v + d and v − d. From the two readings A₊ and A₋, the linear estimator of the overlay is d(A₊ + A₋)/(A₊ − A₋).

For a signal proportional to displacement, g is the slope of A with respect to displacement. For a sinusoidal signal of period P, q = 2π/P is the wave number, and the leading error for small v and d, estimate minus true overlay, is the cubic term q²v(v² − d²)/3.
-/

open Real

namespace LinearTwoBiasOverlayEstimatorAnd

/-- For a signal proportional to displacement, the linear two-bias estimator returns the true overlay v. -/
theorem linear_estimator_eq_overlay_of_proportional_signal (v d g : ℝ) (hv : 0 < v) (hd : 0 < d) (hg : 0 < g) (hne : g * (v + d) - g * (v - d) ≠ 0) :
    d * (g * (v + d) + g * (v - d)) / (g * (v + d) - g * (v - d)) = v := by
  grind

/-- At the overlay v = d/√3, the cubic error term q²v(v² − d²)/3 equals −2q²d³/(9√3). -/
theorem cubic_error_at_bias_div_sqrt_three (d q : ℝ) (hd : 0 < d) (hq : 0 < q) :
    q ^ 2 * (d / √3) * ((d / √3) ^ 2 - d ^ 2) / 3 = (-2) * q ^ 2 * d ^ 3 / (9 * √3) := by
  field_simp
  rw [Real.sq_sqrt (by positivity)]
  ring

end LinearTwoBiasOverlayEstimatorAnd
